import Mathlib

/-!
# Fermi-level pinning by two sheets of gap states

At a planar metal contact, a semiconductor of permittivity ε has gap states of density N₀exp(−x/L) per volume and energy at depth x. They fill to the metal's Fermi level, and their neutral level follows the local potential. The semiconductor holds no other charge; the field vanishes beyond the states. The pinning factor S is the derivative of the barrier height there with respect to the metal's work function. The screening strength is g = q²N₀L²/ε, with q the elementary charge.

Two sheets replace this tail: a fraction p of the states lies at depth yL, the rest farther in, at bL. Poisson's equation then gives, as a premise here,

1/S = 1 + g(py + (1−p)b) + g²p(1−p)y(b−y).

Keeping the centroid at L fixes b = (1−py)/(1−p). Also matching the tail's second and third moments gives p = (2+√2)/4, y = 2−√2, b = 2+√2.
-/

open Real

namespace FermiLevelPinningByTwoSheets

/-- For g > 0, the inverse pinning factor of the two moment-matched sheets, 1 + g + (√2 − 1)g²/2, equals the product (1 + g/√2)(1 + g/(2 + √2)). -/
theorem moment_matched_inverse_pinning_factor_factorizes (g : ℝ) (hg : 0 < g) :
    (1 + g / √2) * (1 + g / (2 + √2)) = 1 + g + (√2 - 1) / 2 * g ^ 2 := by
  grind

/-- For two sheets with the tail's total and centroid, so that b = (1 − py)/(1 − p), the coefficient p(1 − p)y(b − y) of g² in 1/S equals p(1/4 − (y − 1/2)²). Here p > 0, p ≠ 1 and y > 0. -/
theorem two_sheet_quadratic_coefficient_at_fixed_centroid (p y : ℝ) (hp : 0 < p) (hy : 0 < y) (hne : 1 - p ≠ 0) :
    p * (1 - p) * y * ((1 - p * y) / (1 - p) - y) = p * (1 / 4 - (y - 1 / 2) ^ 2) := by
  field_simp
  ring

end FermiLevelPinningByTwoSheets
